import Mathlib

/-!
# Leakage currents and retention times of a DRAM cell with two bistable defects

A DRAM storage node loses charge through three parallel leakage paths: a background path that always conducts, a junction defect and a gate-edge defect. Each defect is either on or off during a whole retention interval, and the current it adds when on does not depend on the state of the other. All currents are constant during an interval and count as positive when they reduce the stored charge. The background current is b, the current added by the junction defect when on is j, and the current added by the gate-edge defect when on is g. The critical charge q is the charge loss at which the read fails, the same in every interval. The retention time is q divided by the total leakage current.
-/

open Real

namespace LeakageCurrentsAndRetentionTimesOf

/-- With the gate-edge defect off, switching the junction defect on shortens the retention time from q/b to q/(b + j). The difference equals j/q times the product of these two times. -/
theorem retention_time_drop_eq_rate_mul_times (b j q : ℝ) (hb : 0 < b) (hj : 0 < j) (hq : 0 < q) :
    q / b - q / (b + j) = j / q * (q / b) * (q / (b + j)) := by
  field_simp
  ring

/-- The product of the two total currents with exactly one defect on exceeds the product of the total currents with no defect on and with both on. The excess is j · g, the product of the currents added by the two defects. -/
theorem single_defect_current_product_excess (b j g : ℝ) (hb : 0 < b) (hj : 0 < j) (hg : 0 < g) :
    (b + j) * (b + g) - b * (b + j + g) = j * g := by
  ring

end LeakageCurrentsAndRetentionTimesOf
